import Mathlib

/-!
# Energy balance of H₂ desorption from a surface dimer

Each of the two atoms of a surface dimer can bind one hydrogen atom. The total energies of the surface are g2, g1 and g0 when the dimer carries two, one and no hydrogen atoms, with all other dimers unchanged. eh is the energy of a free hydrogen atom and em that of a free H₂ molecule, both at rest far from the surface. All energies are taken with electrons in the ground state and nuclei at rest at the potential minimum.

Removing the first atom costs g1 + eh − g2, and removing the second costs g0 + eh − g1. The H₂ bond energy is 2·eh − em. The pairing energy 2·g1 − g2 − g0 is released when two isolated dangling bonds on distant dimers become a pair on one dimer. Desorption of H₂ from one dimer costs g0 + em − g2. For desorption from two neighbouring dimers, their energies are assumed to add.
-/

open Real

namespace EnergyBalanceOfHDesorptionFrom

/-- Removing the first hydrogen atom from the dimer costs more than removing the second by exactly the pairing energy of the dangling bonds. -/
theorem first_sub_second_removal_energy_eq_pairing_energy (g2 g1 g0 eh : ℝ) :
    g1 + eh - g2 - (g0 + eh - g1) = 2 * g1 - g2 - g0 := by
  ring

/-- The energy cost of desorbing H₂ from one dimer is twice the first removal energy, minus the H₂ bond energy, minus the pairing energy. -/
theorem desorption_energy_eq_twice_first_removal_sub_bond_sub_pairing (g2 g1 g0 eh em : ℝ) :
    g0 + em - g2 = 2 * (g1 + eh - g2) - (2 * eh - em) - (2 * g1 - g2 - g0) := by
  ring

/-- Forming H₂ from one atom of each of two doubly occupied neighbouring dimers costs the desorption energy of a single dimer plus the pairing energy. -/
theorem desorption_energy_from_two_doubly_occupied_dimers (g2 g1 g0 em : ℝ) :
    2 * (g1 - g2) + em = g0 + em - g2 + (2 * g1 - g2 - g0) := by
  ring

/-- Forming H₂ from the atoms of two singly occupied neighbouring dimers costs the desorption energy of a single doubly occupied dimer minus the pairing energy. -/
theorem desorption_energy_from_two_singly_occupied_dimers (g2 g1 g0 em : ℝ) :
    2 * (g0 - g1) + em = g0 + em - g2 - (2 * g1 - g2 - g0) := by
  ring

end EnergyBalanceOfHDesorptionFrom
